import Mathlib

/-!
# Charge and voltage of two quadratic sheaths in series

A capacitive discharge has a powered and a grounded sheath, with uniform, constant ion densities, sharp electron edges, no bulk voltage and only displacement current at the electrodes. The sheath charges then have a constant sum.

In units of a reference charge, q is the powered-sheath charge and qt the sum. The powered sheath has voltage −Φq², the grounded one ep·Φ(qt − q)², where ep is the ratio of grounded to powered sheath coefficient. uq is the total voltage divided by Φ.

fM and fm are the maximum and minimum of the applied voltage, et is the self-bias, and Pc = Φqt². Their formulas assume that each sheath collapses completely once per period.

For equal coefficients and a cosine drive, qh is the powered sheath's fraction of the total charge, th the drive phase, wa the angular frequency and t the time.
-/

open Real

namespace ChargeAndVoltageOfTwoQuadratic

/-- If the charge q satisfies the voltage balance, the expression ep·qt² − (1 − ep)·uq is the square of q + ep·(qt − q). -/
theorem radicand_eq_sq_of_voltage_balance (ep qt q uq : ℝ) (hep : 0 < ep) (hqt : 0 < qt) (hq : 0 < q)
    (euq : uq = (-q ^ 2) + ep * (qt - q) ^ 2) :
    ep * qt ^ 2 - (1 - ep) * uq = (q + ep * (qt - q)) ^ 2 := by
  subst euq
  ring

/-- The derivative of the total sheath voltage, in units of Φ, with respect to the powered-sheath charge q is −2(q + ep·(qt − q)). -/
theorem deriv_total_voltage_wrt_powered_charge (ep qt q : ℝ) (hep : 0 < ep) (hqt : 0 < qt) (hq : 0 < q) :
    deriv (fun q ↦ (-q ^ 2) + ep * (qt - q) ^ 2) q = (-2) * (q + ep * (qt - q)) := by
  have hder : HasDerivAt (fun q ↦ (-q ^ 2) + ep * (qt - q) ^ 2) _ q :=
    ((hasDerivAt_id' _).fun_pow 2).fun_neg.fun_add ((((hasDerivAt_id' _).const_sub qt).fun_pow 2).const_mul ep)
  rw [hder.deriv]
  ring

/-- With the given formulas for Pc and the self-bias, the maximum applied voltage plus the self-bias equals ep·Pc, the voltage of a grounded sheath that holds the total charge. -/
theorem max_voltage_eq_grounded_sheath_voltage (ep fM fm Pc et : ℝ) (hep : 0 < ep) (ePc : Pc = (fM - fm) / (1 + ep))
    (eet : et = (-(fM + ep * fm)) / (1 + ep)) :
    fM + et = ep * Pc := by
  subst eet ePc
  field_simp
  ring

/-- With the same formulas, the minimum applied voltage plus the self-bias equals −Pc, the voltage of a powered sheath that holds the total charge. -/
theorem min_voltage_eq_powered_sheath_voltage (ep fM fm Pc et : ℝ) (hep : 0 < ep) (ePc : Pc = (fM - fm) / (1 + ep))
    (eet : et = (-(fM + ep * fm)) / (1 + ep)) :
    fm + et = -Pc := by
  subst eet ePc
  field_simp
  ring

/-- For equal sheath coefficients and a powered-sheath charge fraction of (1 − cos th)/2, the two sheath voltages, in units of the drive amplitude, add up to cos th. -/
theorem symmetric_sheath_voltages_sum_to_cos (th qh : ℝ) (hth : 0 < th) (eqh : qh = (1 - cos th) / 2) :
    (-qh ^ 2) + (1 - qh) ^ 2 = cos th := by
  subst eqh
  ring

/-- When the powered-sheath charge fraction is (1 − cos(wa·t))/2, its negative time derivative, which is the discharge current divided by the total charge, is −wa·sin(wa·t)/2. -/
theorem symmetric_current_eq_neg_sin (t wa : ℝ) (ht : 0 < t) (hwa : 0 < wa) :
    -deriv (fun t ↦ (1 - cos (wa * t)) / 2) t = (-wa) * sin (wa * t) / 2 := by
  have hder : HasDerivAt (fun t ↦ (1 - cos (wa * t)) / 2) _ t :=
    (((hasDerivAt_id' _).const_mul wa).cos.const_sub 1).div_const 2
  rw [hder.deriv]
  ring

end ChargeAndVoltageOfTwoQuadratic
